import Mathlib

/-!
# Angular weights of mode pairs in the long-time shear stress correlation of a fluid

In a classical fluid with local equilibrium and Gaussian hydrodynamic fluctuations, the long-time Green–Kubo integrand of the shear viscosity is proportional to the wavevector integral of G_xx G_yy + G_xy². Here G_ij = (δ_ij − n_i n_j) 𝒯 + n_i n_j ℒ is the normalised velocity correlation, n is the unit vector along the wavevector, and 𝒯 and ℒ are the transverse (shear) and longitudinal (sound) correlations. In this integrand 𝒯² has the coefficient (1 − n_x²)(1 − n_y²) + n_x² n_y², and 𝒯ℒ has the coefficient n_x² + n_y² − 4 n_x² n_y². The isotropic averages over directions are taken as given: 1/d for n_x² and n_y², and 1/(d(d + 2)) for n_x² n_y². The symbol d is the number of spatial dimensions, treated as a positive real number. The theorems simplify the two averaged coefficients.
-/

open Real

namespace AngularWeightsOfModePairsIn

/-- For d > 0, the direction-averaged weight of a pair of shear modes, 1 − 2/d + 2/(d(d + 2)), equals (d² − 2)/(d(d + 2)). -/
theorem shear_shear_angular_weight_simplified (d : ℝ) (hd : 0 < d) :
    1 - 2 / d + 2 / (d * (d + 2)) = (d ^ 2 - 2) / (d * (d + 2)) := by
  field_simp
  ring

/-- For d > 0, the direction-averaged weight of a pair of one shear mode and one sound mode, 2/d − 4/(d(d + 2)), equals 2/(d + 2). -/
theorem shear_sound_angular_weight_simplified (d : ℝ) (hd : 0 < d) :
    2 / d - 4 / (d * (d + 2)) = 2 / (d + 2) := by
  field_simp
  ring

end AngularWeightsOfModePairsIn
